import Mathlib

/-!
# Antisites in L1₀ FePt: end-member energy and Gibbs energy curvature

An ordered L1₀ FePt crystal has two sublattices with equally many sites and no vacancies, one belonging to Fe (A) and one to Pt (B). The fraction of Fe sites occupied by Pt is u, and the fraction of Pt sites occupied by Fe is v. The end-member energies gAB, gAA and gBB are per mole of formula units (two moles of atoms); the first letter names the atom on the Fe sublattice, the second the atom on the Pt sublattice. Antisites are taken as independent, which sets the energy of the fully exchanged end member to gAA + gBB − gAB.

For dilute antisites at equilibrium and x_Pt = 1/2, the second derivative of the Gibbs energy per mole of atoms with respect to x_Pt is tt·exp(w/(2·tt)). Here tt is RT, and w = gAA + gBB − 2·gAB is taken as independent of temperature.
-/

open Real

namespace AntisitesInLFeptEndMember

/-- With the energy of the fully exchanged end member set to gAA + gBB − gAB, the average of the four end-member energies weighted by site fractions is linear in the antisite fractions u and v, with no uv term. -/
theorem end_member_energy_linear_in_antisite_fractions (u v gAB gAA gBB : ℝ) (hu : 0 < u) (hv : 0 < v) (hgAB : 0 < gAB) (hgAA : 0 < gAA)
    (hgBB : 0 < gBB) :
    (1 - u) * (1 - v) * gAB + (1 - u) * v * gAA + u * (1 - v) * gBB + u * v * (gAA + gBB - gAB) = gAB + u * (gBB - gAB) + v * (gAA - gAB) := by
  ring

/-- The derivative of the logarithm of the Gibbs energy curvature at x_Pt = 1/2 with respect to RT, multiplied by RT, is 1 − w/(2RT). -/
theorem logarithmic_slope_of_curvature_in_temperature (tt w : ℝ) (htt : 0 < tt) (hw : 0 < w) :
    tt * deriv (fun tt ↦ log (tt * exp (w / (2 * tt)))) tt = 1 - w / (2 * tt) := by
  have hder : HasDerivAt (fun tt ↦ log (tt * exp (w / (2 * tt)))) _ tt :=
    ((hasDerivAt_id' _).fun_mul ((hasDerivAt_const _ w).fun_div ((hasDerivAt_id' _).const_mul 2) (by positivity)).exp).log (by positivity)
  rw [hder.deriv]
  field_simp
  ring

end AntisitesInLFeptEndMember
